import Mathlib

/-!
# Deviation from Matthiessen's rule in a two-group conductor

In a model of a copper line, two groups of carriers, neck and belly, conduct in parallel. Phonons and impurities scatter each group, each with one relaxation time per group. The two scattering rates add within a group, and there is no scattering between the groups.

The symbols a (neck) and b (belly) stand for N q²/m, with the group's carrier density N, charge q and mass m. A group's conductivity is this coefficient divided by its scattering rate. The phonon scattering rates are rn (neck) and rb (belly), the impurity scattering rates sn and sb. Where the impurity rates are proportional to the phonon rates, c is the common factor, impurity rate over phonon rate.

For one group, y is the impurity relaxation time divided by the phonon relaxation time. Its mean over the groups, weighted by their shares of the phonon-only conductivity, is ybar.
-/

open Real

namespace DeviationFromMatthiessenSRuleIn

/-- A group's conductivity with both mechanisms, relative to phonons alone, is y/(1 + y). This equals the same expression at ybar, plus a term linear in y − ybar, minus (y − ybar)²/((1 + y)(1 + ybar)²). -/
theorem conductivity_ratio_expansion_about_mean (y ybar : ℝ) (hy : 0 < y) (hybar : 0 < ybar) :
    y / (1 + y) = ybar / (1 + ybar) + (y - ybar) / (1 + ybar) ^ 2 - (y - ybar) ^ 2 / ((1 + y) * (1 + ybar) ^ 2) := by
  field_simp
  ring

/-- The resistivity with both mechanisms, minus the phonon-only and impurity-only resistivities, equals a fraction with numerator a b (rn sb − rb sn)². -/
theorem two_group_excess_resistivity (a b rn rb sn sb : ℝ) (ha : 0 < a) (hb : 0 < b) (hrn : 0 < rn) (hrb : 0 < rb)
    (hsn : 0 < sn) (hsb : 0 < sb) :
    1 / (a / (rn + sn) + b / (rb + sb)) - 1 / (a / rn + b / rb) - 1 / (a / sn + b / sb) = a * b * (rn * sb - rb * sn) ^ 2 / ((a * rb + b * rn) * (a * sb + b * sn) * (a * rb + b * rn + a * sb + b * sn)) := by
  field_simp
  ring

/-- If the impurity rate is the same multiple c of the phonon rate in both groups, the resistivity with both mechanisms equals the sum of the phonon-only and impurity-only resistivities. -/
theorem resistivities_add_for_proportional_rates (a b rn rb c : ℝ) (ha : 0 < a) (hb : 0 < b) (hrn : 0 < rn) (hrb : 0 < rb) (hc : 0 < c) :
    1 / (a / (rn + c * rn) + b / (rb + c * rb)) = 1 / (a / rn + b / rb) + 1 / (a / (c * rn) + b / (c * rb)) := by
  field_simp

end DeviationFromMatthiessenSRuleIn
